import Mathlib

/-!
# Charge balance in capacitive channel boosting

A segment of a vertical polysilicon channel is isolated, and then its gates rise. Its cells are taken to stay on, so it has one common potential; capacitances and thresholds are constant.

For three cells, C1, C2, C3 are the gate-to-channel capacitances, g1, g2, g3 the gate potentials at isolation, a1, a2, a3 the later gate rises and t1, t2, t3 the thresholds relative to the channel potential. vi is the channel potential at isolation, and vp is a constant potential representing the fixed electrodes. qbefore and qafter are the mobile charges of the segment before and after the rise.

For n equal cells, C is the capacitance of each gate to the channel, y the rise of the one program gate, x the rise of each of the other n − 1 gates, and Gs = nC/(nC + Cp) the coupling ratio for a common rise of all gates. Cp is always the capacitance from the segment to the fixed electrodes.
-/

open Real

namespace ChargeBalanceInCapacitiveChannelBoosting

/-- If the channel of a three-cell segment rises by (C1·a1 + C2·a2 + C3·a3)/(C1 + C2 + C3 + Cp), its mobile charge is the same after the gate rises as before. -/
theorem charge_conserved_for_capacitance_weighted_channel_rise (C1 C2 C3 Cp vi vp g1 g2 g3 t1 t2 t3 a1 a2 a3 qafter qbefore : ℝ) (hC1 : 0 < C1)
    (hC2 : 0 < C2) (hC3 : 0 < C3) (hCp : 0 < Cp)
    (eqafter : qafter = C1 * (vi + (C1 * a1 + C2 * a2 + C3 * a3) / (C1 + C2 + C3 + Cp) - (g1 + a1) + t1) + C2 * (vi + (C1 * a1 + C2 * a2 + C3 * a3) / (C1 + C2 + C3 + Cp) - (g2 + a2) + t2) + C3 * (vi + (C1 * a1 + C2 * a2 + C3 * a3) / (C1 + C2 + C3 + Cp) - (g3 + a3) + t3) + Cp * (vi + (C1 * a1 + C2 * a2 + C3 * a3) / (C1 + C2 + C3 + Cp) - vp))
    (eqbefore : qbefore = C1 * (vi - g1 + t1) + C2 * (vi - g2 + t2) + C3 * (vi - g3 + t3) + Cp * (vi - vp)) :
    qafter = qbefore := by
  subst eqbefore eqafter
  field_simp
  ring

/-- For a channel rise of Gs·y, the charge balance of the segment gives a charge change of (n − 1)·C·(y − x). -/
theorem charge_change_if_channel_rises_by_common_ratio_times_program_rise (C Cp x y n Gs : ℝ) (hC : 0 < C) (hCp : 0 < Cp) (hx : 0 < x) (hy : 0 < y) (hn : 0 < n)
    (eGs : Gs = n * C / (n * C + Cp)) :
    (n * C + Cp) * Gs * y - C * ((n - 1) * x + y) = (n - 1) * C * (y - x) := by
  subst eGs
  field_simp
  ring

end ChargeBalanceInCapacitiveChannelBoosting
